import Mathlib

/-!
# Size effect in the conductivity of self-similar metal lines

A rectangular metal line of width w and height h carries current along its length. Its electrons have a spherical Fermi surface and the mean free path λ without walls and grain boundaries. The walls reflect a fraction p of the electrons specularly and the rest diffusely. Grain boundaries are planes normal to the current with mean spacing D and reflection coefficient q. They shorten the free path to λ/(1 + al/x), where x is the absolute value of the cosine between velocity and line axis, and al = (λ/D)·q/(1 − q). The ratios a = h/w and g = D/w are fixed. To first order in λ/w, the conductivity relative to its value without walls and grain boundaries is 1 − S·λ/w, with the size-effect coefficient S = (3/8)(1 − p)(1 + 1/a) + (3/2)·q/(g(1 − q)).
-/

open Real

namespace SizeEffectInTheConductivityOf

/-- The angular integrand x³/(x + al) of the conductivity with grain boundaries alone equals x² − al·x plus the remainder al²·x/(x + al). -/
theorem grain_boundary_integrand_decomposition (x al : ℝ) (hx : 0 < x) (hal : 0 < al) :
    x ^ 3 / (x + al) = x ^ 2 - al * x + al ^ 2 * x / (x + al) := by
  field_simp
  ring

/-- The derivative of the size-effect coefficient S with respect to the wall specularity p, at fixed a, g and q, is −(3/8)(1 + 1/a). -/
theorem deriv_size_effect_coefficient_wall_specularity (a g p q : ℝ) (ha : 0 < a) (hg : 0 < g) (hp : 0 < p) (hq : 0 < q) (hne : g * (1 - q) ≠ 0) :
    deriv (fun p ↦ 3 / 8 * (1 - p) * (1 + 1 / a) + 3 / 2 * q / (g * (1 - q))) p = (-3) / 8 * (1 + 1 / a) := by
  have hder : HasDerivAt (fun p ↦ 3 / 8 * (1 - p) * (1 + 1 / a) + 3 / 2 * q / (g * (1 - q))) _ p :=
    ((((hasDerivAt_id' _).const_sub 1).const_mul (3 / 8)).mul_const (1 + 1 / a)).add_const (3 / 2 * q / (g * (1 - q)))
  rw [hder.deriv]
  ring

/-- The derivative of the size-effect coefficient S with respect to the grain-boundary reflection coefficient q, at fixed a, g and p, is 3/(2g(1 − q)²). -/
theorem deriv_size_effect_coefficient_grain_boundary_reflection (a g p q : ℝ) (ha : 0 < a) (hg : 0 < g) (hp : 0 < p) (hq : 0 < q) (hne : g * (1 - q) ≠ 0)
    (hne1 : 2 * g * (1 - q) ^ 2 ≠ 0) :
    deriv (fun q ↦ 3 / 8 * (1 - p) * (1 + 1 / a) + 3 / 2 * q / (g * (1 - q))) q = 3 / (2 * g * (1 - q) ^ 2) := by
  have hder : HasDerivAt (fun q ↦ 3 / 8 * (1 - p) * (1 + 1 / a) + 3 / 2 * q / (g * (1 - q))) _ q :=
    (((hasDerivAt_id' _).const_mul (3 / 2)).fun_div (((hasDerivAt_id' _).const_sub 1).const_mul g) hne).const_add (3 / 8 * (1 - p) * (1 + 1 / a))
  rw [hder.deriv]
  field_simp
  ring

end SizeEffectInTheConductivityOf
